import Mathlib

/-!
# Growth rate of a free-electron laser with a Lorentzian energy spread

Consider a free-electron laser in the one-dimensional, single-frequency, small-signal model, without space charge, diffraction or emittance. The variable p is an electron's relative energy deviation from resonance divided by the Pierce parameter ρ. It has the Lorentzian distribution F(p) = (Ds/π)/((p − ds)² + Ds²), with centre ds and half-width at half maximum Ds.

A growing field mode is proportional to exp(Λs), where s = 2kᵤρz, kᵤ is the undulator wavenumber and z the distance along the undulator. The dispersion relation Λ(Λ + Ds + i·ds)² = i is taken as given. For ds = 0 it is solved by setting us = Ds/3 and Λ = ws − 2·us + us²/ws, with an auxiliary variable ws, in general complex. For Ds ≫ 1 it gives Λ ≈ i/(Ds + i·ds)², so the leading field growth rate is Re Λ ≈ 2·Ds·ds/(Ds² + ds²)².
-/

open Real

namespace GrowthRateOfAFreeElectron

/-- For positive real ws and us, substituting Λ = ws − 2·us + us²/ws and Ds = 3·us turns Λ(Λ + Ds)², the left side of the dispersion relation for a beam centred on resonance, into ws³ + us⁶/ws³ − 2·us³. -/
theorem centred_dispersion_cubic_after_substitution (ws us : ℝ) (hws : 0 < ws) (hus : 0 < us) :
    (ws - 2 * us + us ^ 2 / ws) * (ws + us + us ^ 2 / ws) ^ 2 = ws ^ 3 + us ^ 6 / ws ^ 3 - 2 * us ^ 3 := by
  field_simp
  ring

/-- π times the slope dF/dp of the Lorentzian at resonance, p = 0, equals 2·Ds·ds/(Ds² + ds²)², the expression for the leading field growth rate of a broad distribution. -/
theorem pi_mul_lorentzian_slope_at_resonance_eq_leading_growth_rate (ds Ds : ℝ) (hDs : 0 < Ds) (hne : (0 - ds) ^ 2 + Ds ^ 2 ≠ 0)
    (hne1 : (Ds ^ 2 + ds ^ 2) ^ 2 ≠ 0) :
    π * deriv (fun p ↦ Ds / π / ((p - ds) ^ 2 + Ds ^ 2)) 0 = 2 * Ds * ds / (Ds ^ 2 + ds ^ 2) ^ 2 := by
  have hder : HasDerivAt (fun p ↦ Ds / π / ((p - ds) ^ 2 + Ds ^ 2)) _ 0 :=
    (hasDerivAt_const _ (Ds / π)).fun_div ((((hasDerivAt_id' _).sub_const ds).fun_pow 2).add_const (Ds ^ 2)) (by positivity)
  rw [hder.deriv]
  field_simp
  ring

/-- For a Lorentzian centred above resonance at ds = Ds/√3, the leading growth-rate expression 2·Ds·ds/(Ds² + ds²)² takes the value 3√3/(8·Ds²). -/
theorem leading_growth_rate_at_centre_half_width_div_sqrt_three (Ds : ℝ) (hDs : 0 < Ds) :
    2 * Ds * (Ds / √3) / (Ds ^ 2 + (Ds / √3) ^ 2) ^ 2 = 3 * √3 / (8 * Ds ^ 2) := by
  field_simp
  rw [Real.sq_sqrt (by positivity)]
  ring

end GrowthRateOfAFreeElectron
